import Mathlib

/-!
# Nonlinear surface exchange in the oxygen relaxation of an oxide film

An oxide film of thickness a exchanges oxygen at one face. After an oxygen pressure step, its vacancy concentration v relaxes from v₀ to v₁. With electrons compensating the doubly charged vacancies, single-step mass action gives the outward vacancy flux J = q[(v/v₁)³−1], with constant reverse rate q and exchange coefficient k = 3q/v₁.

Here d = (v₀−v₁)/v₁ is the relative step, positive for oxidation; u = (v−v₁)/(v₀−v₁) is the scaled distance from equilibrium; tau = kt/a is the scaled time t. The scaled rate law J/[k(v₀−v₁)] equals ((1+d·u)³−1)/(3d).

A film without an internal gradient obeys du/dtau = −(u+d·u²) through second order in u. The symbol wl stands for exp(−tau)/(1+d(1−exp(−tau))), the relaxation curve of u in such a film, that is, the fraction of the uptake still to come.
-/

open Real

namespace NonlinearSurfaceExchangeInTheOxygen

/-- For an oxidising step (d > 0) and u > 0, the scaled mass-action rate law ((1 + d·u)³ − 1)/(3d) equals u + d·u² + d²·u³/3. -/
theorem mass_action_rate_law_eq_cubic (u d : ℝ) (hu : 0 < u) (hd : 0 < d) :
    ((1 + d * u) ^ 3 - 1) / (3 * d) = u + d * u ^ 2 + d ^ 2 * u ^ 3 / 3 := by
  field_simp
  ring

/-- For an oxidising step (d > 0) and tau > 0, the relaxation curve wl = exp(−tau)/(1 + d(1 − exp(−tau))) satisfies the balance of a film without an internal gradient: its derivative with respect to tau is −(wl + d·wl²). -/
theorem relaxation_curve_satisfies_quadratic_balance (d tau wl : ℝ) (hd : 0 < d) (htau : 0 < tau) (hne : 1 + d * (1 - exp (-tau)) ≠ 0)
    (ewl : wl = exp (-tau) / (1 + d * (1 - exp (-tau)))) :
    deriv (fun tau ↦ exp (-tau) / (1 + d * (1 - exp (-tau)))) tau = -(wl + d * wl ^ 2) := by
  subst ewl
  have hder : HasDerivAt (fun tau ↦ exp (-tau) / (1 + d * (1 - exp (-tau)))) _ tau :=
    (hasDerivAt_id' _).fun_neg.exp.fun_div ((((hasDerivAt_id' _).fun_neg.exp.const_sub 1).const_mul d).const_add 1) hne
  rw [hder.deriv]
  field_simp
  ring

/-- At a fixed scaled time tau > 0, the derivative of the relaxation curve exp(−tau)/(1 + d(1 − exp(−tau))) with respect to the relative step d, taken at d = 0, is −exp(−tau)·(1 − exp(−tau)). -/
theorem relaxation_curve_first_order_coefficient_in_step (tau : ℝ) (htau : 0 < tau) (hne : 1 + 0 * (1 - exp (-tau)) ≠ 0) :
    deriv (fun d ↦ exp (-tau) / (1 + d * (1 - exp (-tau)))) 0 = (-exp (-tau)) * (1 - exp (-tau)) := by
  have hder : HasDerivAt (fun d ↦ exp (-tau) / (1 + d * (1 - exp (-tau)))) _ 0 :=
    (hasDerivAt_const _ (exp (-tau))).fun_div (((hasDerivAt_id' _).mul_const (1 - exp (-tau))).const_add 1) (by positivity)
  rw [hder.deriv]
  ring

end NonlinearSurfaceExchangeInTheOxygen
